import Mathlib

/-!
# Temperature mixing of the anisotropy constants K₁ and K₂ in a uniaxial ferromagnet

A uniaxial ferromagnet of classical spins, with isotropic exchange, weak single-ion anisotropy and equal fluctuations at all sites, has anisotropy energy density K₁sin²θ + K₂sin⁴θ, θ being the magnetization's polar angle. The reduced magnetization m = Mₛ(T)/Mₛ(0) is w, and ep is ε = 1 − m; k1 and k2 are K₁(0) and K₂(0).

At low temperature, K₂ ≈ k2·m¹⁰ and K₁ ≈ (k1 + (8/7)k2)m³ − (8/7)k2·m¹⁰. The "unmixed" rule instead takes K₁ = k1·m³. In a molecular field, the thermal average of the Legendre polynomial P₂(cos ψ), ψ being a spin's tilt from the magnetization, is p₂ = 1 − 3ε + 3ε², neglecting exponentially small terms.

A uniformly magnetized disc adds the shape energy density −kd·m²sin²θ, where kd = ½μ₀Mₛ(0)²(N_z − N_x), with demagnetizing factors N_z > N_x. The total is a parabola in q = sin²θ with vertex (kd·m² − K₁)/(2K₂).
-/

open Real

namespace TemperatureMixingOfTheAnisotropyConstants

/-- For ε > 0, the low-temperature molecular-field expression p₂ = 1 − 3ε + 3ε² exceeds the power m³ = (1 − ε)³ by exactly ε³. -/
theorem molecular_field_p2_minus_m_cubed_eq_deficit_cubed (ep : ℝ) (hep : 0 < ep) :
    1 - 3 * ep + 3 * ep ^ 2 - (1 - ep) ^ 3 = ep ^ 3 := by
  ring

/-- For positive k1, k2, kd and m, the vertex in q = sin²θ of the energy parabola under the unmixed rule, minus the vertex when K₂(0) contributes to K₁, equals (4/7)(m⁻⁷ − 1). At given m this shift is independent of k1, k2 and kd. -/
theorem unmixed_minus_mixed_vertex_depends_only_on_magnetization (k1 k2 kd w : ℝ) (hk1 : 0 < k1) (hk2 : 0 < k2) (hkd : 0 < kd) (hw : 0 < w) :
    (kd * w ^ 2 - k1 * w ^ 3) / (2 * k2 * w ^ 10) - (4 / 7 + (kd - (k1 + 8 / 7 * k2) * w) / (2 * k2 * w ^ 8)) = 4 / 7 * (1 / w ^ 7 - 1) := by
  field_simp
  ring

end TemperatureMixingOfTheAnisotropyConstants
